import Mathlib

/-!
# Error of a Weibull lifetime estimated from two capacitor array sizes

Capacitor cells at the same constant voltage and temperature break down independently with one Weibull distribution; a unit fails with its first cell. Two independent lots with equally many units are tested: arrays of M cells (A) and blocks of m < M cells (B). xa and xb are their sample means of ln(t/1 s), t being the failure time. The expected means and the logarithms of scale lives and fixed-failure-fraction lives lie on one straight line in a coordinate z, with z_A = −ln M − γ and z_B = −ln m − γ (γ is Euler's constant). LL = z_B − z_A = ln(M/m), DD = z − z_A locates the wanted life, and lam = DD/LL. Its logarithm is estimated by xa + DD·(xb − xa)/LL. Both means have variance σ², so the estimate's variance is σ² times the sum of its squared partial derivatives.
-/

open Real

namespace ErrorOfAWeibullLifetimeEstimated

/-- For positive xa, xb, DD and LL, the squared partial derivatives of the log-life estimate xa + DD·(xb − xa)/LL with respect to the lot means xa and xb add up to (1 − DD/LL)² + (DD/LL)². -/
theorem log_life_estimate_sum_of_squared_sensitivities (xa xb DD LL : ℝ) (hxa : 0 < xa) (hxb : 0 < xb) (hDD : 0 < DD) (hLL : 0 < LL) :
    (deriv (fun xa ↦ xa + DD * (xb - xa) / LL) xa) ^ 2 + (deriv (fun xb ↦ xa + DD * (xb - xa) / LL) xb) ^ 2 = (1 - DD / LL) ^ 2 + (DD / LL) ^ 2 := by
  have hder1 : HasDerivAt (fun xa ↦ xa + DD * (xb - xa) / LL) _ xa :=
    (hasDerivAt_id' _).fun_add ((((hasDerivAt_id' _).const_sub xb).const_mul DD).div_const LL)
  have hder2 : HasDerivAt (fun xb ↦ xa + DD * (xb - xa) / LL) _ xb :=
    ((((hasDerivAt_id' _).sub_const xa).const_mul DD).div_const LL).const_add xa
  rw [hder1.deriv, hder2.deriv]
  ring

/-- The variance factor (1 − lam)² + lam² of the log-life estimate equals 1/2 plus twice the squared distance of lam from 1/2, the midpoint between the two lots. -/
theorem variance_factor_as_square_about_midpoint (lam : ℝ) :
    (1 - lam) ^ 2 + lam ^ 2 = 1 / 2 + 2 * (lam - 1 / 2) ^ 2 := by
  ring

end ErrorOfAWeibullLifetimeEstimated
